import Mathlib

/-!
# First-order loss of a cascade of L-sections with lossy inductors

Cascaded L-sections (shunt capacitor, series inductor) transform a load resistance, at one frequency, into one r times smaller, with real impedances between sections. Capacitors are lossless; all inductors have quality factor Q. A section's "section Q" is √(its resistance ratio − 1). Taken as given: to first order in 1/Q, the loss ln(input power/load power) is the sum of section Qs divided by Q. For n equal sections this is F(n)/Q, with F(n) = n√(r^(1/n) − 1).

In the derivative theorem, x is the ratio per section; for continuous n, F is stationary where g(x) = x log x − 2(x − 1) vanishes with x > 1 (log is natural). In the comparison of one and two sections, x is instead the total ratio r. The symbols q and qq are two sections' section Qs, and w = r^(1/6).
-/

open Real

namespace FirstOrderLossOfACascade

/-- For x > 0, the function g(x) = x log x − 2(x − 1), whose zero above 1 marks the ratio per section at which the first-order loss is stationary, has derivative log x − 1. -/
theorem deriv_of_section_ratio_stationarity_function (x : ℝ) (hx : 0 < x) :
    deriv (fun x ↦ x * log x - 2 * (x - 1)) x = log x - 1 := by
  have hder : HasDerivAt (fun x ↦ x * log x - 2 * (x - 1)) _ x :=
    ((hasDerivAt_id' _).fun_mul ((hasDerivAt_id' _).log (by positivity))).fun_sub (((hasDerivAt_id' _).sub_const 1).const_mul 2)
  rw [hder.deriv]
  field_simp
  ring

/-- For two sections with positive section Qs q and qq, the difference of q/(1 + q²) and qq/(1 + qq²), the terms compared in Lagrange's condition for least loss at fixed total ratio, equals (q − qq)(1 − q·qq) divided by the product of the two resistance ratios. -/
theorem lagrange_term_difference_factorization (q qq : ℝ) (hq : 0 < q) (hqq : 0 < qq) :
    q / (1 + q ^ 2) - qq / (1 + qq ^ 2) = (q - qq) * (1 - q * qq) / ((1 + q ^ 2) * (1 + qq ^ 2)) := by
  field_simp
  ring

/-- The squared sum of two section Qs q and qq, minus the squared section Q (1 + q²)(1 + qq²) − 1 of a single section with their combined resistance ratio, equals q·qq·(2 − q·qq). -/
theorem squared_q_sum_minus_merged_section_q_squared (q qq : ℝ) (hq : 0 < q) (hqq : 0 < qq) :
    (q + qq) ^ 2 - ((1 + q ^ 2) * (1 + qq ^ 2) - 1) = q * qq * (2 - q * qq) := by
  ring

/-- For total resistance ratio x, the difference F(1)² − F(2)² = (x − 1) − 4(√x − 1) between the squared loss factors of one section and of two equal sections factorises as (√x − 1)(√x − 3). -/
theorem one_vs_two_sections_squared_loss_difference (x : ℝ) (hx : 0 < x) :
    x - 1 - 4 * (√x - 1) = (√x - 1) * (√x - 3) := by
  grind

/-- With w the sixth root of the total resistance ratio, the difference F(2)² − F(3)² = 4(w³ − 1) − 9(w² − 1) between the squared loss factors of two and of three equal sections factorises as (w − 1)(4w² − 5w − 5). -/
theorem two_vs_three_sections_squared_loss_difference (w : ℝ) (hw : 0 < w) :
    4 * (w ^ 3 - 1) - 9 * (w ^ 2 - 1) = (w - 1) * (4 * w ^ 2 - 5 * w - 5) := by
  ring

end FirstOrderLossOfACascade
